import Mathlib

/-!
# Binary contributions and the ternary term in Chou's solution model

Three components form one solution phase at fixed temperature and pressure. Chou's model builds its molar excess Gibbs energy from the three binaries. For a chosen pair, x and y are the mole fractions of its first and second component in the ternary, and 1 − x − y is that of the third. The binary excess energy is subregular, t(1 − t)(a + b(2t − 1)), with t the fraction of the first component and a, b its coefficients. The binary is read at t = XX = x + s(1 − x − y), where s does not depend on composition, and is weighted by xy/(XX(1 − XX)). For the derivative, n1, n2 and n3 are the amounts of the components, and c0 is the constant coefficient of the product of the three mole fractions in the molar excess energy.
-/

open Real

namespace BinaryContributionsAndTheTernaryTerm

/-- The weighted excess energy of a binary read at XX equals the subregular expression xy(a + b(x − y)) plus a ternary term with coefficient (2s − 1)b. -/
theorem weighted_binary_eq_subregular_add_ternary_term (x y s a b XX : ℝ) (hx : 0 < x) (hy : 0 < y) (hs : 0 < s) (hne : XX * (1 - XX) ≠ 0)
    (eXX : XX = x + s * (1 - x - y)) :
    x * y / (XX * (1 - XX)) * (XX * (1 - XX) * (a + b * (2 * XX - 1))) = x * y * (a + b * (x - y)) + (2 * s - 1) * b * x * y * (1 - x - y) := by
  subst eXX
  grind

/-- For s = 1/2 the binary is read at (1 + x − y)/2, the point used in Muggianu's construction. -/
theorem binary_point_at_one_half_eq_muggianu_point (x y : ℝ) (hx : 0 < x) (hy : 0 < y) :
    x + 1 / 2 * (1 - x - y) = (1 + x - y) / 2 := by
  ring

/-- For s = 0 the weight of the binary is y/(1 − x), as in Toop's construction for a binary whose first component is the asymmetric one. -/
theorem weight_at_zero_eq_toop_weight (x y : ℝ) (hx : 0 < x) (hy : 0 < y)
    (hne : (x + 0 * (1 - x - y)) * (1 - (x + 0 * (1 - x - y))) ≠ 0) (hne1 : 1 - x ≠ 0) :
    x * y / ((x + 0 * (1 - x - y)) * (1 - (x + 0 * (1 - x - y)))) = y / (1 - x) := by
  grind

/-- For the pair without Toop's asymmetric component, this is the difference between Chou's contribution, read at XX, and Toop's, read at the constant ratio x/(x + y). It equals bxy(1 − x − y) times the difference between 2s − 1 and (x − y)/(x + y). -/
theorem chou_sub_toop_for_symmetric_pair (x y s a b XX : ℝ) (hx : 0 < x) (hy : 0 < y) (hs : 0 < s)
    (eXX : XX = x + s * (1 - x - y)) :
    x * y * (a + b * (2 * XX - 1)) - (x + y) ^ 2 * (x / (x + y)) * (y / (x + y)) * (a + b * (x - y) / (x + y)) = b * x * y * (1 - x - y) * (2 * s - 1 - (x - y) / (x + y)) := by
  subst eXX
  field_simp
  ring

/-- When the component with fraction x forms the same subregular binary with each of the other two, the two subregular expressions and a ternary term with coefficient −2b add up to the binary excess energy at fraction x. -/
theorem identical_components_reduce_to_binary (x y a b : ℝ) (hx : 0 < x) (hy : 0 < y) :
    x * y * (a + b * (x - y)) + x * (1 - x - y) * (a + b * (2 * x + y - 1)) - 2 * b * x * y * (1 - x - y) = x * (1 - x) * (a + b * (2 * x - 1)) := by
  ring

/-- The derivative of the total ternary term c0·n1·n2·n3/(n1 + n2 + n3)² with respect to n1, at constant n2 and n3, is c0 times the mole fractions of components 2 and 3 times one minus twice the mole fraction of component 1. -/
theorem deriv_ternary_term_wrt_amount (n1 n2 n3 c0 : ℝ) (hn1 : 0 < n1) (hn2 : 0 < n2) (hn3 : 0 < n3) :
    deriv (fun n1 ↦ c0 * n1 * n2 * n3 / (n1 + n2 + n3) ^ 2) n1 = c0 * n2 * n3 / (n1 + n2 + n3) ^ 2 * (1 - 2 * n1 / (n1 + n2 + n3)) := by
  have hder : HasDerivAt (fun n1 ↦ c0 * n1 * n2 * n3 / (n1 + n2 + n3) ^ 2) _ n1 :=
    ((((hasDerivAt_id' _).const_mul c0).mul_const n2).mul_const n3).fun_div ((((hasDerivAt_id' _).add_const n2).add_const n3).fun_pow 2) (by positivity)
  rw [hder.deriv]
  field_simp
  ring

end BinaryContributionsAndTheTernaryTerm
